import Mathlib

/-!
# Composition of an equilibrium vapour of HF monomer and hexamer

An ideal gas contains HF and (HF)₆ at partial pressures p₁ and p₆, in equilibrium at fixed temperature. Mass action gives p₆ = p₁⁶/p*⁵, where p* is the monomer pressure at which both species are equally numerous. The reduced monomer pressure is u = p₁/p*, so p₆/p* = u⁶. Pu = P/p* is the reduced total HF-species pressure, with P = p₁ + p₆. Pfu = P_f/p* is the reduced formal pressure, where P_f = p₁ + 6p₆ is the pressure the HF would exert as pure monomer. Both yu and y denote the hexamer mole fraction p₆/P among HF species, excluding any diluent. For an oxide etched at a rate proportional to p₁ᵐ, the logarithmic slopes of the rate against P and P_f are n = m/(1 + 5y) and n_f = m(1 + 5y)/(1 + 35y); these slopes are not proved here.
-/

open Real

namespace CompositionOfAnEquilibriumVapourOf

/-- For positive reduced monomer pressure u, the hexamer mole fraction u⁶/(u + u⁶) equals u⁵/(1 + u⁵). -/
theorem hexamer_fraction_from_reduced_monomer_pressure (u yu : ℝ) (hu : 0 < u) (eyu : yu = u ^ 6 / (u + u ^ 6)) :
    yu = u ^ 5 / (1 + u ^ 5) := by
  subst eyu
  field_simp

/-- For positive monomer pressure and hexamer fraction yu ≠ 1, the fifth power of the reduced total HF-species pressure equals yu/(1 − yu)⁶. -/
theorem reduced_total_pressure_fifth_power_from_hexamer_fraction (u Pu yu : ℝ) (hu : 0 < u) (hne : (1 - yu) ^ 6 ≠ 0) (ePu : Pu = u + u ^ 6)
    (eyu : yu = u ^ 6 / (u + u ^ 6)) :
    Pu ^ 5 = yu / (1 - yu) ^ 6 := by
  subst eyu ePu
  field_simp
  ring

/-- For positive monomer pressure, the reduced formal pressure is 1 + 5·yu times the reduced total HF-species pressure. -/
theorem formal_pressure_from_total_pressure_and_hexamer_fraction (u Pfu Pu yu : ℝ) (hu : 0 < u) (ePfu : Pfu = u + 6 * u ^ 6) (ePu : Pu = u + u ^ 6)
    (eyu : yu = u ^ 6 / (u + u ^ 6)) :
    Pfu = (1 + 5 * yu) * Pu := by
  subst eyu ePu ePfu
  field_simp
  ring

/-- For a positive hexamer fraction y, the denominator minus the numerator of (1 + 5y)²/(1 + 35y), the expression for the ratio of apparent orders n_f/n, equals 25y(1 − y). -/
theorem order_ratio_denominator_minus_numerator (y : ℝ) (hy : 0 < y) :
    1 + 35 * y - (1 + 5 * y) ^ 2 = 25 * y * (1 - y) := by
  ring

end CompositionOfAnEquilibriumVapourOf
